import Mathlib

/-!
# Precursor Supply and Substrate Masking in Oxide Growth on a Trench Floor

An oxide film grows from ozone and TEOS on the floor of a trench. The precursor reaches it by steady one-dimensional diffusion, the sidewalls consume none, and the floor consumes it in a first-order reaction. Ls is the diffusion path length from the trench mouth to the floor film's surface, Dgs the effective diffusivity, and kk the surface rate coefficient on thick oxide (consumed flux divided by local concentration).

A thin film may grow more slowly than thick oxide. At the mouth concentration, Rh is the growth rate at the present film thickness and Ri the rate on thick oxide; the surface coefficient is then kk·Rh/Ri. The masking law is Rh = Ri·(1 − (1 − 1/r)·exp(−s)), where r is Ri divided by the starting rate on the bare floor, and s is the film thickness divided by the masking length.
-/

open Real

namespace PrecursorSupplyAndSubstrateMaskingIn

/-- If the precursor concentration at the floor is 1/(1 + Ls·kk/Dgs) times that at the mouth, the diffusive flux to the floor equals the flux consumed there by thick oxide. Both fluxes are divided by the mouth concentration. -/
theorem diffusive_flux_eq_surface_consumption (Ls kk Dgs : ℝ) (hLs : 0 < Ls) (hkk : 0 < kk) (hDgs : 0 < Dgs) :
    Dgs * (1 - 1 / (1 + Ls * kk / Dgs)) / Ls = kk / (1 + Ls * kk / Dgs) := by
  field_simp
  ring

/-- The supply-limited growth rate Rh/(1 + Ls·kk·Rh/(Ri·Dgs)) is the reciprocal of a sum of two resistances: 1/Rh for the surface reaction and Ls·kk/(Ri·Dgs) for diffusion. -/
theorem growth_rate_eq_inv_sum_of_resistances (Ls kk Dgs Rh Ri : ℝ) (hLs : 0 < Ls) (hkk : 0 < kk) (hDgs : 0 < Dgs) (hRh : 0 < Rh)
    (hRi : 0 < Ri) :
    Rh / (1 + Ls * kk * Rh / (Ri * Dgs)) = 1 / (1 / Rh + Ls * kk / (Ri * Dgs)) := by
  field_simp

/-- Under the masking law, the derivative of the logarithm of the relative growth rate Rh/Ri with respect to the scaled thickness s equals Ri/Rh − 1. -/
theorem deriv_log_relative_rate_eq_inv_sub_one (r s : ℝ) (hr : 0 < r) (hs : 0 < s) (hne : 1 - (1 - 1 / r) * exp (-s) ≠ 0) :
    deriv (fun s ↦ log (1 - (1 - 1 / r) * exp (-s))) s = 1 / (1 - (1 - 1 / r) * exp (-s)) - 1 := by
  have hder : HasDerivAt (fun s ↦ log (1 - (1 - 1 / r) * exp (-s))) _ s :=
    (((hasDerivAt_id' _).fun_neg.exp.const_mul (1 - 1 / r)).const_sub 1).log hne
  rw [hder.deriv]
  grind

end PrecursorSupplyAndSubstrateMaskingIn
